import Mathlib

/-!
# Dopant diffusion with a power-law diffusivity: two steps toward bounds on the front depth

A dopant diffuses into an initially undoped half-space x > 0 whose surface is held at concentration Cs. The diffusivity is D = Ds (C/Cs)^m, with exponent m > 0. Then C = Cs f(η), where η = x/√(Ds t) is written eta. The reduced flux is q = −f^m df/dη and the reduced transport velocity is q/f. In the first theorem, g is the example profile exp(−η), which is not the solution of the diffusion problem, and qg is its reduced flux −exp(−mη) dg/dη.

The solution vanishes at a front η = ηf. The quantity A = m ηf²/2 is bounded through the first moment ∫ f η dη = 1/(m + 1). There appear the factor 2/m = ηf²/A, the value m²/[(m + 1)(2m + 1)] of ∫₀¹ (1 − y) y^(1/m) dy, with y = 1 − η/ηf, and B = 1 + 1/(2m).
-/

open Real

namespace DopantDiffusionWithAPowerLaw

/-- For the example profile g = exp(−η), with m > 0 and η > 0, the reduced transport velocity qg/g equals −1/m times the derivative of g^m = exp(−mη) with respect to η. -/
theorem transport_velocity_of_exponential_profile (m eta g qg : ℝ) (hm : 0 < m) (heta : 0 < eta) (eg : g = exp (-eta))
    (eqg : qg = (-exp ((-m) * eta)) * deriv (fun eta ↦ exp (-eta)) eta) :
    qg / g = (-deriv (fun eta ↦ exp ((-m) * eta)) eta) / m := by
  subst eqg eg
  have hder1 : HasDerivAt (fun eta ↦ exp (-eta)) _ eta :=
    (hasDerivAt_id' _).fun_neg.exp
  have hder2 : HasDerivAt (fun eta ↦ exp ((-m) * eta)) _ eta :=
    ((hasDerivAt_id' _).const_mul (-m)).exp
  rw [hder1.deriv, hder2.deriv]
  field_simp

/-- For m > 0, the product of 2/m and m²/[(m + 1)(2m + 1)], the coefficient in the bounds on the first moment, equals 1/[(m + 1)B], where B = 1 + 1/(2m). -/
theorem first_moment_coefficient_simplifies (m : ℝ) (hm : 0 < m) :
    2 / m * m ^ 2 / ((m + 1) * (2 * m + 1)) = 1 / ((m + 1) * (1 + 1 / (2 * m))) := by
  field_simp

end DopantDiffusionWithAPowerLaw
